import Mathlib

/-!
# Prediction variance at the end and centre of a furnace temperature window

The thickness of a gate oxide is fitted by least squares as a quadratic in the furnace temperature T. The errors are uncorrelated, with zero mean and equal variance σ². With x = (T − centre temperature)/(half-width of the allowed window), the N runs are split equally over x = −1, −a, a and 1. Here a is the offset of the inner pair from the centre, divided by the half-width, with 0 < a < 1.

The normalised prediction variance, N times the variance of the fitted thickness at x divided by σ², is taken to be

d(x) = 2[(x² − a²)² + (1 − x²)²]/(1 − a²)² + 2x²/(1 + a²).

The symbol d1 stands for 2 + 2/(1 + a²), and d0 for 2(1 + a⁴)/(1 − a²)².
-/

open Real

namespace PredictionVarianceAtTheEndAnd

/-- At the upper end of the temperature window, x = 1, the formula for the normalised prediction variance gives 2 + 2/(1 + a²). -/
theorem prediction_variance_at_upper_end (a d1 : ℝ) (ha : 0 < a) (hne : (1 - a ^ 2) ^ 2 ≠ 0) (ed1 : d1 = 2 + 2 / (1 + a ^ 2)) :
    2 * ((1 ^ 2 - a ^ 2) ^ 2 + (1 - 1 ^ 2) ^ 2) / (1 - a ^ 2) ^ 2 + 2 * 1 ^ 2 / (1 + a ^ 2) = d1 := by
  subst ed1
  grind

/-- At the centre of the temperature window, x = 0, the formula for the normalised prediction variance gives 2(1 + a⁴)/(1 − a²)². -/
theorem prediction_variance_at_centre (a d0 : ℝ) (ha : 0 < a) (hne : (1 - a ^ 2) ^ 2 ≠ 0)
    (ed0 : d0 = 2 * (1 + a ^ 4) / (1 - a ^ 2) ^ 2) :
    2 * ((0 ^ 2 - a ^ 2) ^ 2 + (1 - 0 ^ 2) ^ 2) / (1 - a ^ 2) ^ 2 + 2 * 0 ^ 2 / (1 + a ^ 2) = d0 := by
  subst ed0
  ring

end PredictionVarianceAtTheEndAnd
